import Mathlib

/-!
# Contact interaction and susceptibility of a two-component Fermi gas

A uniform three-dimensional gas of two fermion species at zero temperature has a zero-range s-wave interaction between the species, and its energy is kept to first order in the scattering length aa. With ħ = 1, the coupling constant is g = 2π·aa/mᵣ, where mᵣ is the reduced mass. For equal masses ma, mᵣ = ma·ma/(ma + ma). If both species also have the Fermi wave number kf, each has density n = kf³/(6π²) and Fermi energy E_F = kf²/(2·ma), and the interaction energy per atom is g·n/2. For general masses and densities, sv is the Stoner parameter g/√(A₁A₂), where Aᵢ is the derivative of the Fermi energy of species i with respect to its density. The susceptibility to a drive that pushes the species apart, relative to its noninteracting value, is taken as χ/χ₀ = 1/(1 − sv). The quantities aa, ma, kf and sv are positive.
-/

open Real

namespace ContactInteractionAndSusceptibilityOfA

/-- For two atoms of equal mass ma, the coupling constant 2π·aa/mᵣ equals 4π·aa/ma. -/
theorem coupling_constant_for_equal_masses (aa ma : ℝ) (haa : 0 < aa) (hma : 0 < ma) :
    2 * π * aa / (ma * ma / (ma + ma)) = 4 * π * aa / ma := by
  field_simp
  ring

/-- For equal masses and equal densities, the first-order interaction energy per atom, g·n/2, equals (2/(3π))·E_F·kf·aa. -/
theorem interaction_energy_per_atom_for_equal_masses_and_densities (aa ma kf : ℝ) (haa : 0 < aa) (hma : 0 < ma) (hkf : 0 < kf) :
    2 * π * aa / (ma * ma / (ma + ma)) * kf ^ 3 / (6 * π ^ 2) / 2 = 2 / (3 * π) * kf ^ 2 / (2 * ma) * kf * aa := by
  field_simp
  ring

/-- For positive sv ≠ 1, the derivative of the susceptibility ratio 1/(1 − sv) with respect to the Stoner parameter sv is 1/(1 − sv)². -/
theorem derivative_of_susceptibility_ratio_in_stoner_parameter (sv : ℝ) (hsv : 0 < sv) (hne : 1 - sv ≠ 0) (hne1 : (1 - sv) ^ 2 ≠ 0) :
    deriv (fun sv ↦ 1 / (1 - sv)) sv = 1 / (1 - sv) ^ 2 := by
  have hder : HasDerivAt (fun sv ↦ 1 / (1 - sv)) _ sv :=
    (hasDerivAt_const _ 1).fun_div ((hasDerivAt_id' _).const_sub 1) hne
  rw [hder.deriv]
  ring

end ContactInteractionAndSusceptibilityOfA
